import Mathlib

/-!
# Control and antithetic variates for the energy of one anharmonic bond

Two neighbouring atoms are classical Einstein oscillators of mass m and frequency ω, with displacements y1 and y2 along their bond. The stretch x = y2 − y1 has potential energy Kx²/2 + K₃x³ + K₄x⁴, with K = mω²/2. Samples come from the harmonic Boltzmann distribution at temperature T, so z = x/s, with s = √(k_BT/K), is standard normal. In units of k_BT the energy is f = z²/2 + Az³ + Bz⁴, where A = K₃s³/(k_BT) and B = K₄s⁴/(k_BT). The Hermite polynomials are He₁ = z, He₂ = z² − 1, He₃ = z³ − 3z, He₄ = z⁴ − 6z² + 3. The harmonic energy z²/2, with mean 1/2, is the control variate; antithetic pairing averages over z and −z. The tension df/dz is monotone when 3A² ≤ 4B; its antithetic correlation has numerator 18A² − (1 + 12B)² − 96B².
-/

open Real

namespace ControlAndAntitheticVariatesForThe

/-- The harmonic energy of the two atoms, in units of mω², equals a quarter of the squared stretch y2 − y1 plus the square of the centre displacement (y1 + y2)/2. -/
theorem harmonic_energy_splits_into_stretch_and_centre (y1 y2 : ℝ) :
    (y1 ^ 2 + y2 ^ 2) / 2 = (y2 - y1) ^ 2 / 4 + ((y1 + y2) / 2) ^ 2 := by
  ring

/-- For positive A and B, the bond energy z²/2 + Az³ + Bz⁴ equals the constant 1/2 + 3B plus He₁, He₂, He₃ and He₄ with the coefficients 3A, (1 + 12B)/2, A and B respectively. -/
theorem bond_energy_hermite_expansion (z A B : ℝ) (hA : 0 < A) (hB : 0 < B) :
    z ^ 2 / 2 + A * z ^ 3 + B * z ^ 4 = 1 / 2 + 3 * B + 3 * A * z + (1 + 12 * B) / 2 * (z ^ 2 - 1) + A * (z ^ 3 - 3 * z) + B * (z ^ 4 - 6 * z ^ 2 + 3) := by
  ring

/-- For positive B, the numerator of the tension's antithetic correlation, with 18A² replaced by the bound 24B from the monotonicity condition, equals −1 − 240B². -/
theorem tension_correlation_numerator_at_monotonicity_bound (B : ℝ) (hB : 0 < B) :
    24 * B - (1 + 12 * B) ^ 2 - 96 * B ^ 2 = (-1) - 240 * B ^ 2 := by
  ring

/-- For positive B, the pair-averaged energy z²/2 + Bz⁴, minus 1 + 12B times the fluctuation (z² − 1)/2 of the control, equals 1/2 + 3B + B·He₄. -/
theorem paired_controlled_energy_eq_constant_plus_hermite_four (z B : ℝ) (hB : 0 < B) :
    z ^ 2 / 2 + B * z ^ 4 - (1 + 12 * B) * (z ^ 2 - 1) / 2 = 1 / 2 + 3 * B + B * (z ^ 4 - 6 * z ^ 2 + 3) := by
  ring

end ControlAndAntitheticVariatesForThe
